import Mathlib

/-!
# Steady-state variance of a mechanical mode squeezed by two sideband drives

A mechanical mode (energy damping rate gam) couples to a cavity (energy decay rate kap) driven on its red and blue mechanical sidebands with couplings g₁ > g₂ ≥ 0, respectively. The premises are linearised coupling, the rotating-wave approximation, independent memoryless baths (vacuum for the cavity), and a cavity fast enough to follow the mechanics adiabatically.

Here dd = g₁ − g₂, ss = g₁ + g₂, and Gs = 4·dd·ss/kap is the drive-induced damping rate. The mechanical bath has thermal occupation nn, and Nn = 2·nn + 1. Cc = 4g₁²/(kap·gam) is the red tone's cooperativity. With the rotating-frame mechanical annihilation operator b = (X + iP)/√2, Vad = 2⟨X²⟩ and VPad = 2⟨P²⟩ are the steady-state quadrature variances relative to vacuum. Their adiabatic formulas are taken as given, and the theorems are algebraic consequences of them.
-/

open Real

namespace SteadyStateVarianceOfAMechanical

/-- The adiabatic variance Vad is the weighted mean of the thermal value Nn and the coupling ratio dd/ss, with the damping rates gam and Gs as their respective weights. -/
theorem variance_eq_weighted_mean (kap gam Nn dd ss Gs Vad : ℝ) (hkap : 0 < kap) (hgam : 0 < gam) (hNn : 0 < Nn)
    (hdd : 0 < dd) (hss : 0 < ss) (eGs : Gs = 4 * dd * ss / kap)
    (eVad : Vad = (gam * Nn + 4 * dd ^ 2 / kap) / (gam + 4 * dd * ss / kap)) :
    Vad = (gam * Nn + Gs * dd / ss) / (gam + Gs) := by
  subst eVad eGs
  field_simp

/-- The product of the adiabatic variances Vad and VPad equals ((gam·Nn + Gs)² + 16·gam·Nn·g₂²/kap)/(gam + Gs)², where g₂ = (ss − dd)/2 is the coupling of the blue tone. -/
theorem product_of_quadrature_variances (kap gam Nn dd ss Gs VPad Vad : ℝ) (hkap : 0 < kap) (hgam : 0 < gam) (hNn : 0 < Nn)
    (hdd : 0 < dd) (hss : 0 < ss) (eGs : Gs = 4 * dd * ss / kap)
    (eVPad : VPad = (gam * Nn + 4 * ss ^ 2 / kap) / (gam + 4 * dd * ss / kap))
    (eVad : Vad = (gam * Nn + 4 * dd ^ 2 / kap) / (gam + 4 * dd * ss / kap)) :
    Vad * VPad = ((gam * Nn + Gs) ^ 2 + 16 * gam * Nn * ((ss - dd) / 2) ^ 2 / kap) / (gam + Gs) ^ 2 := by
  subst eVad eVPad eGs
  field_simp
  ring

/-- The formula for the adiabatic variance of X in terms of the drive ratio ρ = g₂/g₁, (2·nn + 1 + Cc·(1 − ρ)²)/(1 + Cc·(1 − ρ²)), takes the thermal value 2·nn + 1 at ρ = 1. -/
theorem variance_formula_at_equal_drives_eq_thermal (nn Cc : ℝ) (hnn : 0 < nn) (hCc : 0 < Cc) (hne : 1 + Cc * (1 - 1 ^ 2) ≠ 0) :
    (2 * nn + 1 + Cc * (1 - 1) ^ 2) / (1 + Cc * (1 - 1 ^ 2)) = 2 * nn + 1 := by
  ring

/-- The adiabatic variance Vad minus the thermal value Nn equals 4·dd·(dd − ss·Nn)/(kap·gam + 4·ss·dd). -/
theorem variance_minus_thermal_value (kap gam Nn dd ss Vad : ℝ) (hkap : 0 < kap) (hgam : 0 < gam) (hNn : 0 < Nn)
    (hdd : 0 < dd) (hss : 0 < ss)
    (eVad : Vad = (gam * Nn + 4 * dd ^ 2 / kap) / (gam + 4 * dd * ss / kap)) :
    Vad - Nn = 4 * dd * (dd - ss * Nn) / (kap * gam + 4 * ss * dd) := by
  subst eVad
  field_simp
  ring

end SteadyStateVarianceOfAMechanical
